import Mathlib

/-!
# ALD coating front in deep pores fed by a closed chamber

A closed, well-mixed chamber (volume Vs) of ALD precursor coats Ns identical pores (cross-section As, perimeter Ps). Only their walls consume precursor, irreversibly binding qs molecules per unit area. Transport is Fickian with diffusion coefficient Ds; gas stored in the pores is neglected. Instant uptake gives a sharp front at depth xs; z is depth from the mouth, ts time. The number density ns is the momentary chamber density in the pore-current theorem, the initial one in the chamber theorems, and a constant local one in the Langmuir theorem. With initial ns, Bs = As·Ds·ns/(Ps·qs) is the growth constant, X = Vs·ns/(Ns·Ps·qs) the depth consuming the whole fill, and u = xs/X. The Langmuir theorem replaces instant uptake by a finite rate with coefficient g = βv/(4·qs), where β is the fresh-wall sticking probability and v the mean molecular speed.
-/

open Real

namespace AldCoatingFrontInDeepPores

/-- For the density profile ns·(1 − z/xs), which falls linearly from ns at the mouth to zero at the front, the Fick current along one pore is As·Ds·ns/xs, independent of the depth z. -/
theorem pore_current_of_linear_profile (z xs ns Ds As : ℝ) (hz : 0 < z) (hxs : 0 < xs) (hns : 0 < ns) (hDs : 0 < Ds)
    (hAs : 0 < As) :
    (-As) * Ds * deriv (fun z ↦ ns * (1 - z / xs)) z = As * Ds * ns / xs := by
  have hder : HasDerivAt (fun z ↦ ns * (1 - z / xs)) _ z :=
    (((hasDerivAt_id' _).div_const xs).const_sub 1).const_mul ns
  rw [hder.deriv]
  ring

/-- For ts > 0, the depth x = √(2·Bs·ts) satisfies x·dx/dts = Bs, the equation of the front at constant chamber density. -/
theorem square_root_law_solves_undepleted_front_equation (Bs ts : ℝ) (hBs : 0 < Bs) (hts : 0 < ts) :
    √(2 * Bs * ts) * deriv (fun ts ↦ √(2 * Bs * ts)) ts = Bs := by
  have hder : HasDerivAt (fun ts ↦ √(2 * Bs * ts)) _ ts :=
    ((hasDerivAt_id' _).const_mul (2 * Bs)).sqrt (by positivity)
  rw [hder.deriv]
  field_simp

/-- The fraction of the fill Vs·ns that remains after the walls have bound Ns·Ps·qs·xs molecules equals 1 − xs/X, with X = Vs·ns/(Ns·Ps·qs). -/
theorem chamber_fraction_linear_in_coated_depth (xs ns Ps qs Vs Ns : ℝ) (hxs : 0 < xs) (hns : 0 < ns) (hPs : 0 < Ps) (hqs : 0 < qs)
    (hVs : 0 < Vs) (hNs : 0 < Ns) :
    (Vs * ns - Ns * Ps * qs * xs) / (Vs * ns) = 1 - xs / (Vs * ns / (Ns * Ps * qs)) := by
  field_simp

/-- For a reduced depth 0 < u < 1, the reduced soak time τ = −ln(1 − u) − u has the derivative dτ/du = u/(1 − u). -/
theorem derivative_of_reduced_time_in_reduced_depth (u : ℝ) (hu : 0 < u) (hne : 1 - u ≠ 0) :
    deriv (fun u ↦ (-log (1 - u)) - u) u = u / (1 - u) := by
  have hder : HasDerivAt (fun u ↦ (-log (1 - u)) - u) _ u :=
    (((hasDerivAt_id' _).const_sub 1).log hne).fun_neg.fun_sub (hasDerivAt_id' _)
  rw [hder.deriv]
  field_simp
  ring

/-- The time constant X²/Bs equals Vs·X/(Ns·As·Ds), the chamber volume divided by the conductance Ns·As·Ds/X of Ns parallel tubes of length X. -/
theorem chamber_time_constant_eq_volume_over_conductance (ns Ds As Ps qs Vs Ns : ℝ) (hns : 0 < ns) (hDs : 0 < Ds) (hAs : 0 < As) (hPs : 0 < Ps)
    (hqs : 0 < qs) (hVs : 0 < Vs) (hNs : 0 < Ns) :
    (Vs * ns / (Ns * Ps * qs)) ^ 2 / (As * Ds * ns / (Ps * qs)) = Vs * (Vs * ns / (Ns * Ps * qs)) / (Ns * As * Ds) := by
  field_simp

/-- At constant local precursor density ns, the saturated wall fraction θ = 1 − exp(−g·ns·ts) satisfies the first-order Langmuir rate equation dθ/dts = g·ns·(1 − θ). -/
theorem exponential_coverage_solves_langmuir_equation (ns ts g : ℝ) (hns : 0 < ns) (hts : 0 < ts) (hg : 0 < g) :
    deriv (fun ts ↦ 1 - exp ((-g) * ns * ts)) ts = g * ns * (1 - (1 - exp ((-g) * ns * ts))) := by
  have hder : HasDerivAt (fun ts ↦ 1 - exp ((-g) * ns * ts)) _ ts :=
    ((hasDerivAt_id' _).const_mul ((-g) * ns)).exp.const_sub 1
  rw [hder.deriv]
  ring

end AldCoatingFrontInDeepPores
